import Mathlib

/-!
# Bubble growth with a kinetic evaporation law in the Mikic–Rohsenow–Griffith model

A spherical vapour bubble grows from zero radius in liquid superheated by dTs above its saturation temperature Ts. The Mikic–Rohsenow–Griffith (MRG) model (Rayleigh inertia, Plesset–Zwick conduction, linearised saturation curve) is modified: the evaporating mass flux is Ksy times (surface saturation pressure − vapour pressure).

Here rl and rv are the liquid and vapour densities, hh the latent heat, Psy the saturation curve's slope dp/dT, Asy the inertial growth speed, and vv the growth speed divided by Asy. With thermal growth written R = B√t, time enters through s = Asy·√t/B, and radii are in units of B²/Asy; Rzero is the MRG radius.

The interface parameter is k = rv/(3·Ksy·rl·Asy). The pressure balance 1 = 2(s+k)·vv + vv² has the positive root vk. Integration gives the radius G(s+k) − G(k), where G(u) = (2/3)[(1+u²)^(3/2) − u³] − k[u√(1+u²) + arsinh u − u²].
-/

open Real

namespace BubbleGrowthWithAKineticEvaporation

/-- With Asy = √(2·rv·hh·dTs/(3·rl·Ts)) and Psy = rv·hh/Ts, the pressure difference rv·Asy·vv/Ksy that drives evaporation, divided by the available pressure difference Psy·dTs, equals 2·k·vv, where k = rv/(3·Ksy·rl·Asy). -/
theorem interface_pressure_fraction_eq_two_k_mul_speed (rl rv hh Ts dTs Ksy vv Asy Psy : ℝ) (hrl : 0 < rl) (hrv : 0 < rv) (hhh : 0 < hh)
    (hTs : 0 < Ts) (hdTs : 0 < dTs) (hKsy : 0 < Ksy) (hvv : 0 < vv)
    (eAsy : Asy = √(2 * rv * hh * dTs / (3 * rl * Ts))) (ePsy : Psy = rv * hh / Ts) :
    rv * Asy * vv / (Ksy * Psy * dTs) = 2 * vv * rv / (3 * Ksy * rl * Asy) := by
  subst ePsy eAsy
  grind

/-- At k = 0, the case of interface equilibrium, the closed-form radius G(s+k) − G(k) equals the MRG radius Rzero = (2/3)[(s²+1)^(3/2) − s³ − 1]. -/
theorem radius_at_zero_interface_parameter_eq_mrg_radius (s Rzero : ℝ) (hs : 0 < s) (eRzero : Rzero = 2 / 3 * ((√(s ^ 2 + 1)) ^ 3 - s ^ 3 - 1)) :
    2 / 3 * ((√(1 + (s + 0) ^ 2)) ^ 3 - (s + 0) ^ 3) - 0 * ((s + 0) * √(1 + (s + 0) ^ 2) + arsinh (s + 0) - (s + 0) ^ 2) - (2 / 3 * ((√(1 + 0 ^ 2)) ^ 3 - 0 ^ 3) - 0 * (0 * √(1 + 0 ^ 2) + arsinh 0 - 0 ^ 2)) = Rzero := by
  subst eRzero
  ring

/-- At fixed s > 0 and for k > 0, the derivative of the dimensionless growth speed vk = √(1+(s+k)²) − (s+k) with respect to the interface parameter k is −vk/√(1+(s+k)²). -/
theorem deriv_growth_speed_wrt_interface_parameter (s k vk : ℝ) (hs : 0 < s) (hk : 0 < k) (evk : vk = √(1 + (s + k) ^ 2) - (s + k)) :
    deriv (fun k ↦ √(1 + (s + k) ^ 2) - (s + k)) k = (-vk) / √(1 + (s + k) ^ 2) := by
  subst evk
  have hder : HasDerivAt (fun k ↦ √(1 + (s + k) ^ 2) - (s + k)) _ k :=
    (((((hasDerivAt_id' _).const_add s).fun_pow 2).const_add 1).sqrt (by positivity)).fun_sub ((hasDerivAt_id' _).const_add s)
  rw [hder.deriv]
  field_simp
  ring

end BubbleGrowthWithAKineticEvaporation
